import Mathlib

/-!
# Integrands of the gap and density equations for an electron-hole condensate

A three-dimensional semiconductor at zero temperature holds equal densities of electrons and holes in parabolic bands, with a short-range attraction of scattering length a. The state is restricted to BCS pair form. Let ε_k be the mean electron and hole kinetic energy at wavevector k, μ the mean quasi-chemical potential, Δ the gap parameter, and k_F and E_F the Fermi wavevector and energy.

The theorems use the scaled wavevector y = √(ε_k/Δ), the ratio r = μ/Δ, and w = √((y² − r)² + 1), the quasiparticle energy √((ε_k − μ)² + Δ²) divided by Δ. The gap equation reads π/(2k_F a) = √(Δ/E_F) G(r), with G(r) = ∫₀^∞ [1 − y²/w] dy. The density equation reads 2/3 = (Δ/E_F)^(3/2) Q(r), with Q(r) = ∫₀^∞ y²[1 − (y² − r)/w] dy. The symbols gi and ni denote the integrands of G and Q written as single fractions.
-/

open Real

namespace IntegrandsOfTheGapAndDensity

/-- For y > 0 and nonzero denominators, the integrand 1 − y²/w of the gap equation equals gi = (1 + r² − 2ry²)/[w(w + y²)]. -/
theorem gap_integrand_as_single_fraction (y r w gi : ℝ) (hy : 0 < y) (hne : w * (w + y ^ 2) ≠ 0) (hne1 : w ≠ 0)
    (ew : w = √((y ^ 2 - r) ^ 2 + 1))
    (egi : gi = (1 + r ^ 2 - 2 * r * y ^ 2) / (w * (w + y ^ 2))) :
    1 - y ^ 2 / w = gi := by
  subst egi ew
  grind

/-- For y > 0 and nonzero denominators, the integrand y²[1 − (y² − r)/w] of the density equation equals ni = y²/[w(w + y² − r)]. -/
theorem density_integrand_as_single_fraction (y r w ni : ℝ) (hy : 0 < y) (hne : w * (w + y ^ 2 - r) ≠ 0) (hne1 : w ≠ 0)
    (ew : w = √((y ^ 2 - r) ^ 2 + 1)) (eni : ni = y ^ 2 / (w * (w + y ^ 2 - r))) :
    y ^ 2 * (1 - (y ^ 2 - r) / w) = ni := by
  subst eni ew
  grind

end IntegrandsOfTheGapAndDensity
